import Mathlib

/-!
# Gas-phase transfer and oxide thickness in the dry oxidation of silicon

Silicon oxidises in O₂, which passes in steady state through an ideal gas, dissolves by Henry's law, diffuses through the oxide and reacts at the interface in first order.

Here gs is the gas-phase transfer coefficient, Hs the Henry constant, Ts the thermal energy k_B·T, and pa and pb the O₂ pressures in the bulk gas and at the oxide surface. The transfer resistance is ws = 1/h, with h = gs/(Hs·Ts). Ds is the O₂ diffusivity in the oxide, ks the interface reaction coefficient, Cs = Hs·pa the dissolved concentration in equilibrium with the bulk gas, and Ns the number of O₂ molecules consumed per oxide volume.

Starting from zero, the thickness xa at time ts is taken to be the positive root of the linear-parabolic law xa² + A1·xa = Bs·ts, with A1 = 2·Ds·(1/ks + ws) and Bs = 2·Ds·Cs/Ns.
-/

open Real

namespace GasPhaseTransferAndOxideThickness

/-- The O₂ flux through the gas, gs·(pa − pb)/Ts, equals h = gs/(Hs·Ts) times the difference between the Henry's-law concentrations Hs·pa and Hs·pb. -/
theorem gas_flux_in_terms_of_dissolved_concentrations (gs Hs Ts pa pb : ℝ) (hgs : 0 < gs) (hHs : 0 < Hs) (hTs : 0 < Ts) (hpa : 0 < pa)
    (hpb : 0 < pb) :
    gs * (pa - pb) / Ts = gs / (Hs * Ts) * (Hs * pa - Hs * pb) := by
  field_simp

/-- At fixed time ts and fixed Ds, ks, Cs and Ns, the derivative of the linear-parabolic oxide thickness xa with respect to the transfer resistance ws is −2·Ds·xa/(2·xa + A1). -/
theorem oxide_thickness_derivative_wrt_transfer_resistance (Ds ks Cs Ns ws ts A1 Bs xa : ℝ) (hDs : 0 < Ds) (hks : 0 < ks) (hCs : 0 < Cs)
    (hNs : 0 < Ns) (hws : 0 < ws) (hts : 0 < ts) (hne : 2 * xa + A1 ≠ 0)
    (eA1 : A1 = 2 * Ds * (1 / ks + ws)) (eBs : Bs = 2 * Ds * Cs / Ns)
    (exa : xa = (-A1) / 2 + √(A1 ^ 2 / 4 + Bs * ts)) :
    deriv (fun ws ↦ (-(2 * Ds * (1 / ks + ws))) / 2 + √((2 * Ds * (1 / ks + ws)) ^ 2 / 4 + 2 * Ds * Cs / Ns * ts)) ws = (-2) * Ds * xa / (2 * xa + A1) := by
  subst exa eBs eA1
  have hder : HasDerivAt (fun ws ↦ (-(2 * Ds * (1 / ks + ws))) / 2 + √((2 * Ds * (1 / ks + ws)) ^ 2 / 4 + 2 * Ds * Cs / Ns * ts)) _ ws :=
    ((((hasDerivAt_id' _).const_add (1 / ks)).const_mul (2 * Ds)).fun_neg.div_const 2).fun_add (((((((hasDerivAt_id' _).const_add (1 / ks)).const_mul (2 * Ds)).fun_pow 2).div_const 4).add_const (2 * Ds * Cs / Ns * ts)).sqrt (by positivity))
  rw [hder.deriv]
  grind

end GasPhaseTransferAndOxideThickness
